import Mathlib

/-!
# Flexural modes of a thin ring with three point masses: inextensibility and the dependence on the antinode angle

A thin ring with an inextensible centre line vibrates in its plane. Inextensibility means w + ∂v/∂θ = 0, with w the outward radial displacement, v the tangential displacement and θ the polar angle. The mode order is nu (physically an integer ≥ 2, here any positive real); angles are in radians.

In the first theorem, th is θ, and x1, x2 are the amplitudes of the cosine and sine parts of w.

Three small point masses split the mode pair's frequency. To first order, the mass at angle p is aQ + bD, where Q is their total mass, D = |Σ mⱼ exp(2i·nu·pⱼ)| for masses mⱼ at angles pⱼ, and a is independent of the mode orientation. In the second theorem, th is the lower mode's radial antinode angle, and pb, pc are the other two masses' angles. Then b = −cos(nu(2th − pb − pc))/N, with N = 2 sin(nu(p − pb)) sin(nu(p − pc)) ≠ 0.
-/

open Real

namespace FlexuralModesOfAThinRing

/-- The radial displacement w = x1 cos(nu·th) + x2 sin(nu·th) and the tangential displacement v = (x2 cos(nu·th) − x1 sin(nu·th))/nu satisfy the inextensibility condition w + ∂v/∂th = 0 at every polar angle th. -/
theorem mode_shape_is_inextensible (th x1 x2 nu : ℝ) (hnu : 0 < nu) :
    x1 * cos (nu * th) + x2 * sin (nu * th) + deriv (fun th ↦ (x2 * cos (nu * th) - x1 * sin (nu * th)) / nu) th = 0 := by
  have hder : HasDerivAt (fun th ↦ (x2 * cos (nu * th) - x1 * sin (nu * th)) / nu) _ th :=
    ((((hasDerivAt_id' _).const_mul nu).cos.const_mul x2).fun_sub (((hasDerivAt_id' _).const_mul nu).sin.const_mul x1)).div_const nu
  rw [hder.deriv]
  field_simp
  ring

/-- The numerator −cos(nu(2th − pb − pc)) of the coefficient b of the imbalance D has the derivative 2nu·sin(nu(2th − pb − pc)) with respect to the antinode angle th. -/
theorem deriv_imbalance_coefficient_numerator_wrt_antinode_angle (th pb pc nu : ℝ) (hnu : 0 < nu) :
    deriv (fun th ↦ -cos (nu * (2 * th - pb - pc))) th = 2 * nu * sin (nu * (2 * th - pb - pc)) := by
  have hder : HasDerivAt (fun th ↦ -cos (nu * (2 * th - pb - pc))) _ th :=
    (((((hasDerivAt_id' _).const_mul 2).sub_const pb).sub_const pc).const_mul nu).cos.fun_neg
  rw [hder.deriv]
  ring

end FlexuralModesOfAThinRing
